import Mathlib

/-!
# Two-step capacitance and spill-over density of an insulated gate on AlN/GaN

Under an insulated gate on AlN/GaN, electrons first fill the GaN channel, then spill over to the insulator/AlN interface. Assume zero temperature, no holes, and one parabolic subband per electron layer, both following the measuring signal. Capacitances per area are C_d (insulator), C_b (AlN barrier), C_c (channel, including depth and band filling) and C_s (spill-over layer).

Here ud is C_d and g is the series combination 1/(1/C_b + 1/C_c). The two capacitance plateaus are C_I = 1/(1/ud + 1/g) and C_II = 1/(1/ud + 1/(C_s + g)).

Further, b is C_b/C_c and r is C_c·ΔE_c/(qσ), with conduction-band offset ΔE_c, elementary charge q and polarisation charge per area σ. For r > 1, Gauss's law and band filling give the channel charge per area at spill-over onset, in magnitude and divided by σ, as ν = (1 + b·r)/(1 + b).
-/

open Real

namespace TwoStepCapacitanceAndSpillOver

/-- For positive b and r, the thin-barrier value r minus the scaled spill-over density ν = (1 + b·r)/(1 + b) equals (r − 1)/(1 + b). -/
theorem spill_over_density_difference_from_thin_barrier_limit (b r : ℝ) (hb : 0 < b) (hr : 0 < r) :
    r - (1 + b * r) / (1 + b) = (r - 1) / (1 + b) := by
  field_simp
  ring

/-- When the spill-over layer has capacitance C_s = ud + g, with ud and g positive, the second plateau C_II is the arithmetic mean of the insulator capacitance ud and the first plateau C_I. -/
theorem second_plateau_midway_between_first_plateau_and_insulator_capacitance (ud g : ℝ) (hud : 0 < ud) (hg : 0 < g) :
    1 / (1 / ud + 1 / (ud + 2 * g)) = (ud + 1 / (1 / ud + 1 / g)) / 2 := by
  field_simp
  ring

end TwoStepCapacitanceAndSpillOver
